import Mathlib

/-!
# Areal bit density of a hexagonal memory-hole array with slits

Memory holes pass through Nv storage layers, and each crossing stores bv bits. The holes lie in straight rows at hexagonal pitch pv, so adjacent rows are h = (√3/2)·pv apart. Slits separate blocks of nv rows; wv is the centre-to-centre gap between the two rows facing each other across a slit. The rows repeat with period W = (nv − 1)·h + wv.

Counting holes in a large window gives the bit density D = Nv·bv·nv/(pv·W). Triangulating the pattern gives the area per hole a = (√3/2)·pv² + (pv/nv)·(wv − h). For many rows per block, D tends to D∞ = Nv·bv/((√3/2)·pv²). The ratio D/D∞ is nv/(nv + sv), where sv = wv/h − 1 is the number of extra rows whose room a slit takes up. These expressions are taken as given. All variables, including nv, are positive reals.
-/

open Real

namespace ArealBitDensityOfAHexagonal

/-- The bits per hole, Nv·bv, divided by the area per hole a from the triangulation, equal the density Nv·bv·nv/(pv·W) from counting, provided a and pv·W are nonzero. -/
theorem density_from_area_per_hole_eq_density_from_counting (pv wv nv Nv bv : ℝ) (hpv : 0 < pv) (hwv : 0 < wv) (hnv : 0 < nv) (hNv : 0 < Nv)
    (hbv : 0 < bv) (hne : √3 * pv ^ 2 / 2 + pv / nv * (wv - √3 * pv / 2) ≠ 0)
    (hne1 : pv * ((nv - 1) * √3 * pv / 2 + wv) ≠ 0) :
    Nv * bv / (√3 * pv ^ 2 / 2 + pv / nv * (wv - √3 * pv / 2)) = Nv * bv * nv / (pv * ((nv - 1) * √3 * pv / 2 + wv)) := by
  field_simp
  ring

/-- At fixed sv > 0, the derivative of the density ratio nv/(nv + sv) with respect to the number of rows per block nv is sv/(nv + sv)². -/
theorem deriv_density_ratio_wrt_row_count (nv sv : ℝ) (hnv : 0 < nv) (hsv : 0 < sv) :
    deriv (fun nv ↦ nv / (nv + sv)) nv = sv / (nv + sv) ^ 2 := by
  have hder : HasDerivAt (fun nv ↦ nv / (nv + sv)) _ nv :=
    (hasDerivAt_id' _).fun_div ((hasDerivAt_id' _).add_const sv) (by positivity)
  rw [hder.deriv]
  ring

/-- At fixed Nv and bv, the logarithmic derivative of the limiting density with respect to the pitch, pv·∂(ln D∞)/∂pv, equals −2. -/
theorem limiting_density_log_derivative_wrt_pitch_eq_neg_two (pv Nv bv : ℝ) (hpv : 0 < pv) (hNv : 0 < Nv) (hbv : 0 < bv) :
    pv * deriv (fun pv ↦ log (Nv * bv / (√3 / 2 * pv ^ 2))) pv = -2 := by
  have hder : HasDerivAt (fun pv ↦ log (Nv * bv / (√3 / 2 * pv ^ 2))) _ pv :=
    ((hasDerivAt_const _ (Nv * bv)).fun_div (((hasDerivAt_id' _).fun_pow 2).const_mul (√3 / 2)) (by positivity)).log (by positivity)
  rw [hder.deriv]
  field_simp
  ring

end ArealBitDensityOfAHexagonal
